import Mathlib

/-!
# Effective stiffness of a layered stack of two materials

Flat layers of two linearly elastic materials, A and B, are perfectly bonded into a stack. Each material is transversely isotropic about the layer normal, direction 3; directions 1 and 2 lie in the plane. Strains are small, and the stack is in static equilibrium without body forces.

hA and hB are the total thicknesses of the two materials, fA and fB their thickness fractions. A11, A12, A13 and A33 are the stiffness constants C₁₁, C₁₂, C₁₃ and C₃₃ of material A, all taken as positive; B11, B12, B13 and B33 are those of B. m1 is the thickness average of 1/C₃₃, and m2 that of C₁₃/C₃₃. S11, S12, S13 and S33 are the effective constants of the stack, which relate mean stress to mean strain. Their formulas in terms of the layer constants are premises here.
-/

open Real

namespace EffectiveStiffnessOfALayeredStack

/-- Half the difference between the effective constants S11 and S12 equals the thickness average of (C₁₁ − C₁₂)/2 over the two materials. -/
theorem effective_half_difference_eq_thickness_average (hA hB A11 A12 A13 A33 B11 B12 B13 B33 fA fB m1 m2 S11 S12 : ℝ) (hhA : 0 < hA)
    (hhB : 0 < hB) (hA11 : 0 < A11) (hA12 : 0 < A12) (hA13 : 0 < A13) (hA33 : 0 < A33)
    (hB11 : 0 < B11) (hB12 : 0 < B12) (hB13 : 0 < B13) (hB33 : 0 < B33)
    (efA : fA = hA / (hA + hB)) (efB : fB = hB / (hA + hB)) (em1 : m1 = fA / A33 + fB / B33)
    (em2 : m2 = fA * A13 / A33 + fB * B13 / B33)
    (eS11 : S11 = fA * (A11 - A13 ^ 2 / A33) + fB * (B11 - B13 ^ 2 / B33) + m2 ^ 2 / m1)
    (eS12 : S12 = fA * (A12 - A13 ^ 2 / A33) + fB * (B12 - B13 ^ 2 / B33) + m2 ^ 2 / m1) :
    (S11 - S12) / 2 = fA * (A11 - A12) / 2 + fB * (B11 - B12) / 2 := by
  subst eS12 eS11 em2 em1 efB efA
  ring

/-- The equal-biaxial modulus of the stack with traction-free faces, S11 + S12 − 2·S13²/S33, equals the thickness average of the corresponding moduli of the two materials. -/
theorem biaxial_modulus_eq_thickness_average (hA hB A11 A12 A13 A33 B11 B12 B13 B33 fA fB m1 m2 S11 S12 S13 S33 : ℝ) (hhA : 0 < hA)
    (hhB : 0 < hB) (hA11 : 0 < A11) (hA12 : 0 < A12) (hA13 : 0 < A13) (hA33 : 0 < A33)
    (hB11 : 0 < B11) (hB12 : 0 < B12) (hB13 : 0 < B13) (hB33 : 0 < B33)
    (efA : fA = hA / (hA + hB)) (efB : fB = hB / (hA + hB)) (em1 : m1 = fA / A33 + fB / B33)
    (em2 : m2 = fA * A13 / A33 + fB * B13 / B33)
    (eS11 : S11 = fA * (A11 - A13 ^ 2 / A33) + fB * (B11 - B13 ^ 2 / B33) + m2 ^ 2 / m1)
    (eS12 : S12 = fA * (A12 - A13 ^ 2 / A33) + fB * (B12 - B13 ^ 2 / B33) + m2 ^ 2 / m1)
    (eS13 : S13 = m2 / m1) (eS33 : S33 = 1 / m1) :
    S11 + S12 - 2 * S13 ^ 2 / S33 = fA * (A11 + A12 - 2 * A13 ^ 2 / A33) + fB * (B11 + B12 - 2 * B13 ^ 2 / B33) := by
  subst eS33 eS13 eS12 eS11 em2 em1 efB efA
  field_simp
  ring

end EffectiveStiffnessOfALayeredStack
